import Mathlib

/-!
# Radical penetration into a cylindrical pore with wall loss

Radicals fly freely between wall collisions in a cylindrical pore of diameter dd. Each collision removes them with probability gg; otherwise they leave by the cosine law. With mean thermal speed vv and density n, they strike the wall at n·vv/4 per area and time. A hop spans u diameters axially and the angle 2·ch around the axis. For ŵ(q), the Fourier transform of the distribution of u, the bounds q²/3 − π|q|³/16 ≤ 1 − ŵ ≤ q²/3 are taken as given; kap is the scaled wavenumber q/√(3·gg). For small gg, the density in an endless pore decays exponentially with depth z over the penetration length Ls = dd/√(3·gg). In a finite pore, hs is the depth of a floor that removes no radicals.
-/

open Real

namespace RadicalPenetrationIntoACylindricalPore

/-- The pore's ratio of wall area to volume, multiplied by gg·vv/4, gives the loss rate per radical gg·vv/dd. -/
theorem wall_loss_rate_per_radical (dd gg vv : ℝ) (hdd : 0 < dd) (hgg : 0 < gg) (hvv : 0 < vv) :
    π * dd / (π * dd ^ 2 / 4) * gg * vv / 4 = gg * vv / dd := by
  field_simp

/-- For positive u and ch, the cosine-law landing probability per unit wall area, multiplied by the wall area (dd/2)·2·dd per unit ch and unit u, equals sin⁴(ch)/(π(u² + sin²(ch))²). The diameter cancels. -/
theorem hop_probability_integrand_independent_of_diameter (dd u ch : ℝ) (hdd : 0 < dd) (hu : 0 < u) (hch : 0 < ch)
    (hne : π * ((dd * u) ^ 2 + dd ^ 2 * (sin ch) ^ 2) ^ 2 ≠ 0)
    (hne1 : π * (u ^ 2 + (sin ch) ^ 2) ^ 2 ≠ 0) :
    (dd * (sin ch) ^ 2) ^ 2 / (π * ((dd * u) ^ 2 + dd ^ 2 * (sin ch) ^ 2) ^ 2) * (dd / 2) * 2 * dd = (sin ch) ^ 4 / (π * (u ^ 2 + (sin ch) ^ 2) ^ 2) := by
  field_simp

/-- At q = √(3·gg)·kap with kap positive, the term πq³/16 subtracted in the lower bound on 1 − ŵ, divided by gg, equals kap² times (3π/16)·√(3·gg)·kap. -/
theorem cubic_term_of_hop_bound_in_scaled_wavenumber (gg kap : ℝ) (hgg : 0 < gg) (hkap : 0 < kap) :
    π * (√(3 * gg) * kap) ^ 3 / (16 * gg) = kap ^ 2 * (3 * π / 16) * √(3 * gg) * kap := by
  grind

/-- The density profile relative to the pore mouth, cosh((hs − z)/Ls)/cosh(hs/Ls), has zero derivative with respect to z at the floor z = hs. -/
theorem cosh_density_profile_has_zero_gradient_at_floor (Ls hs : ℝ) (hLs : 0 < Ls) (hhs : 0 < hs) :
    deriv (fun z ↦ cosh ((hs - z) / Ls) / cosh (hs / Ls)) hs = 0 := by
  have hder : HasDerivAt (fun z ↦ cosh ((hs - z) / Ls) / cosh (hs / Ls)) _ hs :=
    (((hasDerivAt_id' _).const_sub hs).div_const Ls).cosh.div_const (cosh (hs / Ls))
  rw [hder.deriv]
  norm_num

end RadicalPenetrationIntoACylindricalPore
